import Mathlib

/-!
# Resistance and inductance reflected into a coil by a plasma ring

A coil drives a one-turn plasma ring at angular frequency w. The circuit is linear and lumped, without displacement current. Electrons of uniform density and constant momentum-transfer collision frequency nu carry a uniform current density.

The ring has resistance rp, geometric inductance l2, inertial inductance rp/nu and total inductance lt = l2 + rp/nu; its mutual inductance with the coil is m12. It changes the coil's series resistance by ΔR = w²·m12²·rp/D and its inductance by ΔL = −w²·m12²·lt/D, where D = rp² + w²·lt².

The ratios are sr = (rp/nu)/l2, inversely proportional to electron density at fixed ring dimensions, and gr = nu/w. FR is ΔR divided by w·m12²/l2, and FL is −ΔL divided by m12²/l2. At time t, jt is the ring current divided by the amplitude of ring voltage over inertial inductance, for a cosine voltage.
-/

open Real

namespace ResistanceAndInductanceReflectedIntoA

/-- The stated oscillating ring current satisfies the electron equation of motion with collisional damping under a cosine voltage. -/
theorem ring_current_solves_electron_equation_for_cosine_voltage (w nu t jt : ℝ) (hw : 0 < w) (hnu : 0 < nu) (ht : 0 < t)
    (ejt : jt = (nu * cos (w * t) + w * sin (w * t)) / (nu ^ 2 + w ^ 2)) :
    deriv (fun t ↦ (nu * cos (w * t) + w * sin (w * t)) / (nu ^ 2 + w ^ 2)) t + nu * jt = cos (w * t) := by
  subst ejt
  have hder : HasDerivAt (fun t ↦ (nu * cos (w * t) + w * sin (w * t)) / (nu ^ 2 + w ^ 2)) _ t :=
    ((((hasDerivAt_id' _).const_mul w).cos.const_mul nu).fun_add (((hasDerivAt_id' _).const_mul w).sin.const_mul w)).div_const (nu ^ 2 + w ^ 2)
  rw [hder.deriv]
  field_simp
  ring

/-- At the angular frequency whose reciprocal is the sum of the geometric time l2/rp and the collision time 1/nu, the reflected resistance is m12²·rp/(2·lt²). -/
theorem reflected_resistance_at_crossover_frequency (l2 m12 rp nu lt : ℝ) (hl2 : 0 < l2) (hm12 : 0 < m12) (hrp : 0 < rp) (hnu : 0 < nu)
    (elt : lt = l2 + rp / nu) :
    (1 / (l2 / rp + 1 / nu)) ^ 2 * m12 ^ 2 * rp / (rp ^ 2 + (1 / (l2 / rp + 1 / nu)) ^ 2 * (l2 + rp / nu) ^ 2) = m12 ^ 2 * rp / (2 * lt ^ 2) := by
  subst elt
  field_simp
  ring

/-- The negative logarithmic derivative of FR with respect to sr, at fixed gr, has the stated closed form. It is the local exponent with which the reflected resistance scales with electron density at fixed collision and drive frequencies. -/
theorem density_scaling_exponent_of_reflected_resistance (sr gr FR : ℝ) (hsr : 0 < sr) (hgr : 0 < gr)
    (eFR : FR = gr * sr / ((gr * sr) ^ 2 + (1 + sr) ^ 2)) :
    (-sr) * deriv (fun sr ↦ gr * sr / ((gr * sr) ^ 2 + (1 + sr) ^ 2)) sr / FR = ((1 + gr ^ 2) * sr ^ 2 - 1) / ((1 + gr ^ 2) * sr ^ 2 + 2 * sr + 1) := by
  subst eFR
  have hder : HasDerivAt (fun sr ↦ gr * sr / ((gr * sr) ^ 2 + (1 + sr) ^ 2)) _ sr :=
    ((hasDerivAt_id' _).const_mul gr).fun_div ((((hasDerivAt_id' _).const_mul gr).fun_pow 2).fun_add (((hasDerivAt_id' _).const_add 1).fun_pow 2)) (by positivity)
  rw [hder.deriv]
  field_simp
  ring

/-- The logarithmic derivative of FR with respect to gr, at fixed sr, is (x² − 1)/(x² + 1), where x = (1 + sr)/(gr·sr) is the ratio of the ring's total reactance to its resistance. It is the local exponent with which the reflected resistance scales with collision frequency at fixed density and drive frequency. -/
theorem collision_frequency_scaling_exponent_of_reflected_resistance (sr gr FR : ℝ) (hsr : 0 < sr) (hgr : 0 < gr)
    (eFR : FR = gr * sr / ((gr * sr) ^ 2 + (1 + sr) ^ 2)) :
    gr * deriv (fun gr ↦ gr * sr / ((gr * sr) ^ 2 + (1 + sr) ^ 2)) gr / FR = (((1 + sr) / (gr * sr)) ^ 2 - 1) / (((1 + sr) / (gr * sr)) ^ 2 + 1) := by
  subst eFR
  have hder : HasDerivAt (fun gr ↦ gr * sr / ((gr * sr) ^ 2 + (1 + sr) ^ 2)) _ gr :=
    ((hasDerivAt_id' _).mul_const sr).fun_div ((((hasDerivAt_id' _).mul_const sr).fun_pow 2).add_const ((1 + sr) ^ 2)) (by positivity)
  rw [hder.deriv]
  field_simp
  ring

end ResistanceAndInductanceReflectedIntoA
